import Mathlib

/-!
# Fermi–Dirac occupation and the integral of order zero

Electrons in the conduction band of a semiconductor in equilibrium occupy states according to the Fermi–Dirac distribution. The variable x is the energy of a state above the band edge, divided by kT, and y is the Fermi level measured from the band edge, (E_F − E_c)/kT. The occupation of a state is f = 1/(1 + exp(x − y)). The Fermi–Dirac integral of order zero is the integral of f over x from 0 to ∞, with y held fixed, and has the closed form F₀(y) = log(1 + exp y), where log is the natural logarithm.
-/

open Real

namespace FermiDiracOccupationAndTheIntegral

/-- For x > 0, the derivative of the occupation f with respect to the reduced Fermi level y is f(1 − f). -/
theorem deriv_occupation_wrt_fermi_level (x y : ℝ) (hx : 0 < x) :
    deriv (fun y ↦ 1 / (1 + exp (x - y))) y = 1 / (1 + exp (x - y)) * (1 - 1 / (1 + exp (x - y))) := by
  have hder : HasDerivAt (fun y ↦ 1 / (1 + exp (x - y))) _ y :=
    (hasDerivAt_const _ 1).fun_div (((hasDerivAt_id' _).const_sub x).exp.const_add 1) (by positivity)
  rw [hder.deriv]
  field_simp
  ring

/-- For x > 0, the derivative of −log(1 + exp(y − x)) with respect to the reduced energy x is the occupation f. -/
theorem antiderivative_of_occupation_in_energy (x y : ℝ) (hx : 0 < x) :
    deriv (fun x ↦ -log (1 + exp (y - x))) x = 1 / (1 + exp (x - y)) := by
  have hder : HasDerivAt (fun x ↦ -log (1 + exp (y - x))) _ x :=
    ((((hasDerivAt_id' _).const_sub y).exp.const_add 1).log (by positivity)).fun_neg
  rw [hder.deriv]
  simp only [Real.exp_add, Real.exp_sub, Real.exp_neg]
  field_simp
  ring

/-- The derivative of the closed form F₀(y) = log(1 + exp y) with respect to the reduced Fermi level y is 1/(1 + exp(−y)). -/
theorem deriv_fermi_dirac_integral_order_zero (y : ℝ) :
    deriv (fun y ↦ log (1 + exp y)) y = 1 / (1 + exp (-y)) := by
  have hder : HasDerivAt (fun y ↦ log (1 + exp y)) _ y :=
    ((hasDerivAt_id' _).exp.const_add 1).log (by positivity)
  rw [hder.deriv]
  simp only [Real.exp_add, Real.exp_sub, Real.exp_neg]
  field_simp
  ring

end FermiDiracOccupationAndTheIntegral
